import Mathlib

/-!
# Pinning force and sliding period of a rigid charge-density wave

A rigid charge-density wave is pinned to a crystal and driven by a constant electric field along its chains. Its displacement along the electric force on the electrons is u, k is the Fermi wave number of a chain, and m is the effective mass per condensed electron. The pinning energy per condensed electron is taken as m w²/(4k²) · (1 − cos(2ku)), where w is the angular frequency of small undamped oscillations.

The phase is φ = 2ku, and r is the field divided by the threshold field. In overdamped motion dφ/dt is proportional to r − sin φ, so for r > 1 the sliding period is proportional to the integral of 1/(r − sin φ) over one turn of φ. With x = tan(φ/2), the integrand becomes 2/(r(1 + x²) − 2x) with respect to x.
-/

open Real

namespace PinningForceAndSlidingPeriodOf

/-- The pinning force per condensed electron, which is minus the derivative of the pinning energy with respect to the displacement u, equals −(m w²/(2k)) sin(2ku). -/
theorem pinning_force_eq_neg_deriv_pinning_energy (u k m w : ℝ) (hu : 0 < u) (hk : 0 < k) (hm : 0 < m) (hw : 0 < w) :
    -deriv (fun u ↦ m * w ^ 2 / (4 * k ^ 2) * (1 - cos (2 * k * u))) u = (-m) * w ^ 2 / (2 * k) * sin (2 * k * u) := by
  have hder : HasDerivAt (fun u ↦ m * w ^ 2 / (4 * k ^ 2) * (1 - cos (2 * k * u))) _ u :=
    (((hasDerivAt_id' _).const_mul (2 * k)).cos.const_sub 1).const_mul (m * w ^ 2 / (4 * k ^ 2))
  rw [hder.deriv]
  field_simp
  ring

/-- Completing the square in x turns the denominator r(1 + x²) − 2x of the period integral into r[(x − 1/r)² + (r² − 1)/r²]. -/
theorem period_integral_denominator_complete_square (x r : ℝ) (hr : 0 < r) :
    r * (1 + x ^ 2) - 2 * x = r * ((x - 1 / r) ^ 2 + (r ^ 2 - 1) / r ^ 2) := by
  field_simp
  ring

end PinningForceAndSlidingPeriodOf
